import Mathlib

/-!
# Ramakrishnan–Yussouff freezing theory: pointwise identities for the variational and work routes

A crystal is compared with a classical liquid of density ρ_l at equal temperature and chemical potential; m = ρ/ρ_l − 1 is the relative density change. The variational route expands the excess free energy to second order. The grand potential difference, in units of k_BT per liquid particle, is then the cell average of (1 + m) ln(1 + m) − m − mφ/2, where φ is ρ_l times the direct correlation function convolved with m. The work route postulates 1 + m = exp(−u + φ), with u the external potential over k_BT, so u = −ln(1 + m) + φ.

The theorems treat real numbers rather than profiles. The symbol ph is φ at one point. In the derivatives, all taken with respect to m, convolution is replaced by multiplication: φ = t·m, or φ = (1 − 1/Sk)·m, where Sk is the liquid's structure factor S(k).
-/

open Real

namespace RamakrishnanYussouffFreezingTheoryPointwiseIdentities

/-- For t > 0 and m > 0, the grand potential integrand (1 + m) ln(1 + m) − m − t·m²/2 has derivative ln(1 + m) − t·m with respect to m. -/
theorem grand_potential_integrand_deriv (t m : ℝ) (ht : 0 < t) (hm : 0 < m) :
    deriv (fun m ↦ (1 + m) * log (1 + m) - m - t * m ^ 2 / 2) m = log (1 + m) - t * m := by
  have hder : HasDerivAt (fun m ↦ (1 + m) * log (1 + m) - m - t * m ^ 2 / 2) _ m :=
    ((((hasDerivAt_id' _).const_add 1).fun_mul (((hasDerivAt_id' _).const_add 1).log (by positivity))).fun_sub (hasDerivAt_id' _)).fun_sub ((((hasDerivAt_id' _).fun_pow 2).const_mul t).div_const 2)
  rw [hder.deriv]
  field_simp
  ring

/-- For Sk > 0 and the field u(m) = −ln(1 + m) + (1 − 1/Sk)·m, the linear response of the density at m = 0, the reciprocal of the slope du/dm (assumed nonzero), equals −Sk. -/
theorem linear_response_eq_neg_structure_factor (Sk : ℝ) (hSk : 0 < Sk) (hne : deriv (fun m ↦ (-log (1 + m)) + (1 - 1 / Sk) * m) 0 ≠ 0) :
    1 / deriv (fun m ↦ (-log (1 + m)) + (1 - 1 / Sk) * m) 0 = -Sk := by
  have hder : HasDerivAt (fun m ↦ (-log (1 + m)) + (1 - 1 / Sk) * m) _ 0 :=
    (((hasDerivAt_id' _).const_add 1).log (by positivity)).fun_neg.fun_add ((hasDerivAt_id' _).const_mul (1 - 1 / Sk))
  rw [hder.deriv]
  field_simp
  ring

/-- For t > 0, m > 0 and the field u(m) = −ln(1 + m) + t·m, the work integrand (1 + m)·du/dm equals the derivative of (t − 1)·m + t·m²/2 with respect to m. -/
theorem work_integrand_eq_total_deriv (t m : ℝ) (ht : 0 < t) (hm : 0 < m) :
    (1 + m) * deriv (fun m ↦ (-log (1 + m)) + t * m) m = deriv (fun m ↦ (t - 1) * m + t * m ^ 2 / 2) m := by
  have hder1 : HasDerivAt (fun m ↦ (-log (1 + m)) + t * m) _ m :=
    (((hasDerivAt_id' _).const_add 1).log (by positivity)).fun_neg.fun_add ((hasDerivAt_id' _).const_mul t)
  have hder2 : HasDerivAt (fun m ↦ (t - 1) * m + t * m ^ 2 / 2) _ m :=
    ((hasDerivAt_id' _).const_mul (t - 1)).fun_add ((((hasDerivAt_id' _).fun_pow 2).const_mul t).div_const 2)
  rw [hder1.deriv, hder2.deriv]
  field_simp
  ring

/-- For m > 0 and ph > 0, subtracting the external energy (1 + m)·u, with u = −ln(1 + m) + ph, from the work expression −m + ph + m·ph/2 gives the integrand of the variational route, (1 + m) ln(1 + m) − m − m·ph/2. -/
theorem work_sub_external_energy_eq_grand_potential_integrand (m ph : ℝ) (hm : 0 < m) (hph : 0 < ph) :
    (-m) + ph + m * ph / 2 - (1 + m) * ((-log (1 + m)) + ph) = (1 + m) * log (1 + m) - m - m * ph / 2 := by
  ring

end RamakrishnanYussouffFreezingTheoryPointwiseIdentities
